import Mathlib

/-!
# Small voltage and relaxation frequency at a grain boundary in Fe-doped SrTiO₃

A flat grain boundary in Fe-doped SrTiO₃ has a positively charged core with a depletion layer on each side. The acceptors have the uniform density N and the charge −q each, where q is the elementary charge; ep is the absolute permittivity. The charge of the mobile vacancies in the layers is neglected. Without a voltage each layer has the width W. The core charge is fixed, so under a small voltage one layer widens by the length w and the other shrinks by w.

In the impedance Z, the boundary and the bulk are each described by a resistance in parallel with a capacitance. For one such element, t is the relaxation time, resistance times capacitance. In the theorem on the impedance, w is the angular frequency, and the function of w is −Im Z of the element divided by its resistance.
-/

open Real

namespace SmallVoltageAndRelaxationFrequencyAt

/-- The difference between the barrier heights of layers with the widths W + w and W − w equals the displaced charge per area, q·N·w, times the total width 2·W divided by the permittivity. -/
theorem barrier_difference_eq_displaced_charge_mul_width_div_permittivity (w q N ep W : ℝ) (hw : 0 < w) (hq : 0 < q) (hN : 0 < N) (hep : 0 < ep) (hW : 0 < W) :
    q * N * ((W + w) ^ 2 - (W - w) ^ 2) / (2 * ep) = q * N * w * 2 * W / ep := by
  ring

/-- The derivative of −Im Z, divided by the resistance, with respect to the angular frequency is zero at the angular frequency 1/t. -/
theorem deriv_neg_im_impedance_eq_zero_at_inverse_relaxation_time (t : ℝ) (ht : 0 < t) :
    deriv (fun w ↦ w * t / (1 + (w * t) ^ 2)) (1 / t) = 0 := by
  have hder : HasDerivAt (fun w ↦ w * t / (1 + (w * t) ^ 2)) _ (1 / t) :=
    ((hasDerivAt_id' _).mul_const t).fun_div ((((hasDerivAt_id' _).mul_const t).fun_pow 2).const_add 1) (by positivity)
  rw [hder.deriv]
  field_simp
  ring

end SmallVoltageAndRelaxationFrequencyAt
